import Mathlib

/-!
# Read signal of a DRAM cell resized for a grounded plate or a scaled supply

A DRAM cell stores 0 or V_DD on an ideal parallel-plate capacitor of capacitance C, whose other electrode, the plate, has a constant bias. Reading shares charge with a floating bit line of capacitance cb, precharged to V_DD/2, giving a signal of magnitude Q/(C + cb) with signal charge Q = C·V_DD/2. Area and permittivity are fixed, and the oxide is as thin as a fixed field limit allows.

The baseline cell has its plate at V_DD/2 and capacitance cs. Grounding the plate doubles the required thickness, so C = cs/2. Scaling the supply by a factor kk, with the plate at half the new supply, gives C = cs/kk and leaves Q unchanged. The theorems take the resulting ratios of new to baseline signal as given and rewrite them algebraically; cs, cb and kk are positive.
-/

open Real

namespace ReadSignalOfADramCell

/-- For the cell resized for a grounded plate, the ratio of its read signal to the baseline signal, (cs/2)/(cs/2 + cb) · (cs + cb)/cs, equals (cs + cb)/(cs + 2·cb). -/
theorem grounded_plate_signal_ratio (cs cb : ℝ) (hcs : 0 < cs) (hcb : 0 < cb) :
    cs / 2 / (cs / 2 + cb) * (cs + cb) / cs = (cs + cb) / (cs + 2 * cb) := by
  field_simp

/-- For the cell resized for a supply scaled by kk, the ratio of its read signal to the baseline signal, (cs + cb)/(cs/kk + cb), equals kk·(cs + cb)/(cs + kk·cb). -/
theorem scaled_supply_signal_ratio (cs cb kk : ℝ) (hcs : 0 < cs) (hcb : 0 < cb) (hkk : 0 < kk) :
    (cs + cb) / (cs / kk + cb) = kk * (cs + cb) / (cs + kk * cb) := by
  field_simp

end ReadSignalOfADramCell
